import Mathlib

/-!
# Initial loss of dissolution rate in the percolation model of a DNQ–novolac resist

A novolac film dissolves in an alkaline developer, and added diazonaphthoquinone (DNQ) slows the dissolution. Each phenolic OH group of the resin is a site that is either available to the developer or not. The loading x is the number of DNQ groups divided by the total number of OH groups. Each DNQ group makes v available sites unavailable, and different groups block different sites. The available fraction of sites without DNQ exceeds the percolation threshold by d. The dissolution rate is assumed to be k (d − v x)² as long as x is below the cutoff loading d/v, where dissolution stops. The prefactor k, a thickness per unit time, does not depend on x.
-/

open Real

namespace InitialLossOfDissolutionRateIn

/-- At zero loading, the dissolution rate falls by 2kvd per unit of added DNQ loading. -/
theorem initial_rate_loss_per_loading (v d k : ℝ) (hv : 0 < v) (hd : 0 < d) (hk : 0 < k) :
    -deriv (fun x ↦ k * (d - v * x) ^ 2) 0 = 2 * k * v * d := by
  have hder : HasDerivAt (fun x ↦ k * (d - v * x) ^ 2) _ 0 :=
    ((((hasDerivAt_id' _).const_mul v).const_sub d).fun_pow 2).const_mul k
  rw [hder.deriv]
  ring

/-- The tangent to the dissolution rate at zero loading reaches zero at the loading d/(2v), which is half the cutoff loading. -/
theorem initial_rate_tangent_zero_at_half_cutoff (v d k : ℝ) (hv : 0 < v) (hd : 0 < d) (hk : 0 < k)
    (hne : deriv (fun x ↦ k * (d - v * x) ^ 2) 0 ≠ 0) :
    (-(k * d ^ 2)) / deriv (fun x ↦ k * (d - v * x) ^ 2) 0 = d / (2 * v) := by
  have hder : HasDerivAt (fun x ↦ k * (d - v * x) ^ 2) _ 0 :=
    ((((hasDerivAt_id' _).const_mul v).const_sub d).fun_pow 2).const_mul k
  rw [hder.deriv]
  grind

end InitialLossOfDissolutionRateIn
